import Mathlib

/-!
# Phosphorus content and free electrons in silicon with P₄V clusters

Phosphorus-doped silicon is in equilibrium with neutral donor-vacancy clusters, 4(P⁺ + e⁻) + V ⇌ P₄V, at fixed vacancy activity. Donors, electrons and clusters are ideal and obey Boltzmann statistics, and the crystal is neutral, with no other charged defects or dopants.

n is the density of free electrons and equals their scaled activity. zP is the donor activity, scaled to equal the density of free P⁺. q is the equilibrium constant with the vacancy activity absorbed, so that the cluster density is q·zP⁴·n⁴. The function zP + n + q·zP⁴·n⁴ is the logarithm of the grand partition function per volume, up to vacancy-reservoir and hole terms that do not depend on zP. Where holes are included, g is the intrinsic carrier density and g²/n the hole density.
-/

open Real

namespace PhosphorusContentAndFreeElectronsIn

/-- Without holes, neutrality sets zP = n. The donor activity times the derivative of the log partition function per volume with respect to zP, at fixed electron activity, then gives the total phosphorus density n + 4qn⁸. -/
theorem total_phosphorus_without_holes (q n : ℝ) (hq : 0 < q) (hn : 0 < n) :
    n * deriv (fun zP ↦ zP + n + q * zP ^ 4 * n ^ 4) n = n + 4 * q * n ^ 8 := by
  have hder : HasDerivAt (fun zP ↦ zP + n + q * zP ^ 4 * n ^ 4) _ n :=
    ((hasDerivAt_id' _).add_const n).fun_add ((((hasDerivAt_id' _).fun_pow 4).const_mul q).mul_const (n ^ 4))
  rw [hder.deriv]
  ring

/-- Without holes, the derivative of the logarithm of the total phosphorus density n + 4qn⁸ with respect to ln n is 1 plus seven times the fraction of phosphorus bound in clusters. -/
theorem log_derivative_of_phosphorus_eq_one_add_seven_clustered_fraction (q n : ℝ) (hq : 0 < q) (hn : 0 < n) :
    n * deriv (fun n ↦ log (n + 4 * q * n ^ 8)) n = 1 + 7 * (4 * q * n ^ 8 / (n + 4 * q * n ^ 8)) := by
  have hder : HasDerivAt (fun n ↦ log (n + 4 * q * n ^ 8)) _ n :=
    ((hasDerivAt_id' _).fun_add (((hasDerivAt_id' _).fun_pow 8).const_mul (4 * q))).log (by positivity)
  rw [hder.deriv]
  field_simp
  ring

/-- With holes, neutrality sets zP = n − g²/n. The donor activity times the derivative of the log partition function per volume with respect to zP, at fixed electron activity, then gives the total phosphorus density (n² − g²)/n + 4q(n² − g²)⁴. -/
theorem total_phosphorus_with_holes (q n g : ℝ) (hq : 0 < q) (hn : 0 < n) (hg : 0 < g) :
    (n - g ^ 2 / n) * deriv (fun zP ↦ zP + n + q * zP ^ 4 * n ^ 4) (n - g ^ 2 / n) = (n ^ 2 - g ^ 2) / n + 4 * q * (n ^ 2 - g ^ 2) ^ 4 := by
  have hder : HasDerivAt (fun zP ↦ zP + n + q * zP ^ 4 * n ^ 4) _ (n - g ^ 2 / n) :=
    ((hasDerivAt_id' _).add_const n).fun_add ((((hasDerivAt_id' _).fun_pow 4).const_mul q).mul_const (n ^ 4))
  rw [hder.deriv]
  grind

end PhosphorusContentAndFreeElectronsIn
